import Mathlib

/-!
# Acid noise in a chemically amplified resist: steps for the mean and variance of deprotection

A voxel of a chemically amplified resist holds protecting groups and a Poisson-distributed number n of acid molecules with mean n̄. The acid is a catalyst, is not lost during the bake, and reaches all groups equally. At given n, each group survives independently with probability S = exp(−L·n/n̄).

L > 0 is the rate constant times the bake time times the mean acid concentration. x = 1/n̄ is the relative variance of the acid number. If S is taken as linear in n, the acid part of the variance of the surviving fraction is (L·exp(−L))²·x. Without this linearization, the Poisson mean of S^q is an exponential, whose exponent up to x² is −qL + q²L²x/2 − q³L³x²/6. A2 is this truncated exponent for q = 2, in the form −2L + 2L²x − 4L³x²/3.
-/

open Real

namespace AcidNoiseInAChemicallyAmplified

/-- The derivative of L·exp(−L) with respect to L is (1 − L)·exp(−L). -/
theorem deriv_linear_acid_response_amplitude (L : ℝ) (hL : 0 < L) :
    deriv (fun L ↦ L * exp (-L)) L = (1 - L) * exp (-L) := by
  have hder : HasDerivAt (fun L ↦ L * exp (-L)) _ L :=
    (hasDerivAt_id' _).fun_mul (hasDerivAt_id' _).fun_neg.exp
  rw [hder.deriv]
  ring

/-- For q = 2, the truncated exponent −qL + q²L²x/2 − q³L³x²/6 equals A2 = −2L + 2L²x − 4L³x²/3. -/
theorem truncated_exponent_of_mean_square_survival (L x A2 : ℝ) (hL : 0 < L) (hx : 0 < x)
    (eA2 : A2 = (-2) * L + 2 * L ^ 2 * x - 4 * L ^ 3 * x ^ 2 / 3) :
    (-(2 * L)) + (2 * L) ^ 2 * x / 2 - (2 * L) ^ 3 * x ^ 2 / 6 = A2 := by
  subst eA2
  ring

end AcidNoiseInAChemicallyAmplified
